import Mathlib

/-!
# Residual copper in a wafer after segregation gettering

A wafer with a uniform copper concentration carries an initially clean getter layer. During an anneal the copper redistributes until wafer and layer are in equilibrium, each with a uniform concentration, and no copper enters or leaves the pair. The segregation coefficient, the ratio of the concentration in the layer to that in the wafer, is taken as independent of concentration.

The symbol g > 0 is the ratio of the amount of copper in the layer to the amount in the wafer at equilibrium. It equals the segregation coefficient times the layer thickness, divided by the wafer thickness (without the layer). From the mass balance, the final copper concentration in the wafer divided by the initial one is 1 / (1 + g). This expression, the residual fraction, is the starting point here.
-/

open Real

namespace ResidualCopperInAWaferAfter

/-- The residual fraction equals the weak-gettering terms 1 − g plus the exact remainder g² / (1 + g). -/
theorem residual_fraction_eq_weak_gettering_terms_add_remainder (g : ℝ) (hg : 0 < g) :
    1 / (1 + g) = 1 - g + g ^ 2 / (1 + g) := by
  field_simp
  ring

/-- The residual fraction equals the strong-gettering terms 1/g − 1/g² plus the exact remainder 1 / (g² (1 + g)). -/
theorem residual_fraction_eq_strong_gettering_terms_add_remainder (g : ℝ) (hg : 0 < g) :
    1 / (1 + g) = 1 / g - 1 / g ^ 2 + 1 / (g ^ 2 * (1 + g)) := by
  field_simp
  ring

/-- The logarithmic slope of the residual fraction, g times the derivative of its natural logarithm with respect to g, is −g / (1 + g). -/
theorem log_slope_of_residual_fraction (g : ℝ) (hg : 0 < g) :
    g * deriv (fun g ↦ log (1 / (1 + g))) g = (-g) / (1 + g) := by
  have hder : HasDerivAt (fun g ↦ log (1 / (1 + g))) _ g :=
    ((hasDerivAt_const _ 1).fun_div ((hasDerivAt_id' _).const_add 1) (by positivity)).log (by positivity)
  rw [hder.deriv]
  field_simp
  ring

end ResidualCopperInAWaferAfter
